import Mathlib

/-!
# Acid-catalysed hydrolysis rate in a medium of changing acidity

A dilute substrate S in strong aqueous acid is in fast equilibrium with SH⁺, which reacts in a slow step binding r waters. At H⁺ concentration c, the model medium has excess acidity X = bc and water activity a_w with log₁₀ a_w = −wc. The terms log₁₀(γ_H γ_S/γ_SH⁺) and log₁₀(γ_H γ_S/γ_‡), with ‡ the transition state, are taken as m*X and m‡m*X. With K the acidity constant of SH⁺, y = m*bc ln 10 is the scaled concentration, kap = m*bK ln 10 the scaled acidity constant, and g = 1 − m‡ + rw/(m*b). The ratio [SH⁺]/[S] is I = y·exp(y)/kap. The rate constant k per total substrate obeys k/k₀ = exp(−g·y)·I/(1 + I), where k₀ is the rate constant of SH⁺ without the medium factor exp(−g·y).
-/

open Real

namespace AcidCatalysedHydrolysisRateInA

/-- For positive y, g and kap, the derivative of ln(k/k₀) with respect to the scaled concentration y is −g + (1 + 1/y)/(1 + I). -/
theorem deriv_log_rate_wrt_scaled_concentration (y g kap : ℝ) (hy : 0 < y) (hg : 0 < g) (hkap : 0 < kap) :
    deriv (fun y ↦ (-g) * y + log (y * exp y / kap) - log (1 + y * exp y / kap)) y = (-g) + (1 + 1 / y) / (1 + y * exp y / kap) := by
  have hder : HasDerivAt (fun y ↦ (-g) * y + log (y * exp y / kap) - log (1 + y * exp y / kap)) _ y :=
    (((hasDerivAt_id' _).const_mul (-g)).fun_add ((((hasDerivAt_id' _).fun_mul (hasDerivAt_id' _).exp).div_const kap).log (by positivity))).fun_sub (((((hasDerivAt_id' _).fun_mul (hasDerivAt_id' _).exp).div_const kap).const_add 1).log (by positivity))
  rw [hder.deriv]
  field_simp
  ring

/-- The factor exp((1 − g)·y)/(1 + I), which multiplies y/kap to give k/k₀, has the slope 1 − g − 1/kap in y at y = 0. -/
theorem initial_slope_of_rate_correction_factor (g kap : ℝ) (hg : 0 < g) (hkap : 0 < kap) (hne : 1 + 0 * exp 0 / kap ≠ 0) :
    deriv (fun y ↦ exp ((1 - g) * y) / (1 + y * exp y / kap)) 0 = 1 - g - 1 / kap := by
  have hder : HasDerivAt (fun y ↦ exp ((1 - g) * y) / (1 + y * exp y / kap)) _ 0 :=
    ((hasDerivAt_id' _).const_mul (1 - g)).exp.fun_div ((((hasDerivAt_id' _).fun_mul (hasDerivAt_id' _).exp).div_const kap).const_add 1) (by positivity)
  rw [hder.deriv]
  norm_num

end AcidCatalysedHydrolysisRateInA
